import Mathlib

/-!
# An adsorbate orbital on a flat band in the Hartree-Fock Newns-Anderson model

One adsorbate orbital couples to a wide flat band at zero temperature. Its Hartree-Fock level is lv, its constant level width (Lorentzian half-width) is D > 0, and the Fermi energy is f. Filling the Lorentzian projected density of states up to f gives the occupation per spin N = 1/2 + arctan((f − lv)/D)/π. With on-site repulsion U, the non-magnetic solution is unstable when Uχ > 1, where χ = −∂N/∂lv.

In a discrete version, the band levels are the integer multiples of the spacing dl > 0, each with squared coupling D·dl/π. An eigenstate of energy ε lies at x = ε − lv from the adsorbate level and obeys x = D·cot(πε/dl). Normalisation then gives its weight on the adsorbate orbital as 1/(1 + (πD/dl)(1 + (x/D)²)). The expressions for N and for this weight are taken as premises.
-/

open Real

namespace AnAdsorbateOrbitalOnAFlat

/-- Minus the derivative of the occupation 1/2 + arctan((f − lv)/D)/π with respect to the adsorbate level lv equals (D/π)/((f − lv)² + D²), the Lorentzian projected density of states at the Fermi energy. -/
theorem flat_band_response_eq_lorentzian_at_fermi_energy (D f lv : ℝ) (hD : 0 < D) (hne : (f - lv) ^ 2 + D ^ 2 ≠ 0) :
    -deriv (fun lv ↦ 1 / 2 + arctan ((f - lv) / D) / π) lv = D / π / ((f - lv) ^ 2 + D ^ 2) := by
  have hder : HasDerivAt (fun lv ↦ 1 / 2 + arctan ((f - lv) / D) / π) _ lv :=
    ((((hasDerivAt_id' _).const_sub f).div_const D).arctan.div_const π).const_add (1 / 2)
  rw [hder.deriv]
  field_simp
  ring

/-- The adsorbate weight 1/(1 + (πD/dl)(1 + (x/D)²)) of an eigenstate in the discrete flat band can be rewritten as (dl·D/π)/(x² + D² + dl·D/π). -/
theorem discrete_band_adsorbate_weight_lorentzian_form (D dl x : ℝ) (hD : 0 < D) (hdl : 0 < dl) (hne : 1 + π * D / dl * (1 + (x / D) ^ 2) ≠ 0)
    (hne1 : x ^ 2 + D ^ 2 + dl * D / π ≠ 0) :
    1 / (1 + π * D / dl * (1 + (x / D) ^ 2)) = dl * D / π / (x ^ 2 + D ^ 2 + dl * D / π) := by
  field_simp
  ring

end AnAdsorbateOrbitalOnAFlat
